import Mathlib

/-!
# Permanents and two-photon coincidences in a three-waveguide array

In a lossless linear network with at most one photon per input and output guide, the transition probability is taken as |Perm M|² for identical photons and Perm B for fully distinguishable ones. M holds the single-photon amplitudes, B their squared moduli. The symbols m11, …, m33 are the entries (row, column) of a 3×3 matrix, here real, and perm3 is its permanent.

Three identical guides of length L lie in a row, with neighbour coupling κ only, and th = √2·κL. With the common phase dropped, us = (cos th + 1)/2 is the amplitude to leave by the outer guide of entry, and vs = (cos th − 1)/2 the amplitude to leave by the opposite one; both formulas are premises. For one photon entering and one leaving each outer guide, Perm M = us² + vs² and Perm B = us⁴ + vs⁴.
-/

open Real

namespace PermanentsAndTwoPhotonCoincidencesIn

/-- The permanent of a real 3×3 matrix equals the sum of each first-row entry times the permanent of the 2×2 matrix left by deleting that entry's row and column. -/
theorem permanent_three_by_three_first_row_expansion (m11 m12 m13 m21 m22 m23 m31 m32 m33 perm3 : ℝ)
    (eperm3 : perm3 = m11 * m22 * m33 + m11 * m23 * m32 + m12 * m21 * m33 + m12 * m23 * m31 + m13 * m21 * m32 + m13 * m22 * m31) :
    m11 * (m22 * m33 + m23 * m32) + m12 * (m21 * m33 + m23 * m31) + m13 * (m21 * m32 + m22 * m31) = perm3 := by
  subst eperm3
  ring

/-- The squared permanent (us² + vs²)², the probability that two identical photons entering one in each outer guide leave one in each outer guide, equals (1 + cos² th)²/4. -/
theorem identical_photons_outer_coincidence_closed_form (th us vs : ℝ) (eus : us = (cos th + 1) / 2) (evs : vs = (cos th - 1) / 2) :
    (us ^ 2 + vs ^ 2) ^ 2 = (1 + (cos th) ^ 2) ^ 2 / 4 := by
  subst evs eus
  ring

/-- The permanent us⁴ + vs⁴, the probability that two fully distinguishable photons entering one in each outer guide leave one in each outer guide, equals (1 + 6 cos² th + cos⁴ th)/8. -/
theorem distinguishable_photons_outer_coincidence_closed_form (th us vs : ℝ) (eus : us = (cos th + 1) / 2) (evs : vs = (cos th - 1) / 2) :
    us ^ 4 + vs ^ 4 = (1 + 6 * (cos th) ^ 2 + (cos th) ^ 4) / 8 := by
  subst evs eus
  ring

end PermanentsAndTwoPhotonCoincidencesIn
